import Mathlib

/-!
# Acidity and deepening of a one-dimensional corrosion pit

A metal wire with inert, insulating side walls dissolves only at its end face, forming a pit. Species move by steady Fick diffusion in solution at rest, without a field term. The mouth has the bulk composition, free of dissolved metal. Hydrolysis M^z+ + H₂O ⇌ MOH^(z−1)+ + H⁺ and water dissociation are at equilibrium, with constants k and w in concentrations. The H⁺ concentration is a at the bottom and b0 at the mouth; dH and dO are the diffusion coefficients of H⁺ and OH⁻. G is the diffusion coefficient shared by both metal species times their total concentration at the bottom.

For growth under a thin salt film, Dm is that metal diffusion coefficient, cs the fixed total dissolved metal concentration beside the film, vm the metal's molar volume, tt the time, X0 the depth at time zero and Xq the depth at tt.
-/

open Real

namespace AcidityAndDeepeningOfAOne

/-- If G is given by the stated function of the bottom H⁺ concentration a, then a satisfies the proton balance between bottom and mouth. The H⁺ difference times dH, minus the OH⁻ difference times dO, equals the MOH^(z−1)+ term k·G/(k + a). -/
theorem proton_balance_at_pit_bottom (a b0 k w dH dO G : ℝ) (ha : 0 < a) (hb0 : 0 < b0) (hk : 0 < k) (hw : 0 < w)
    (hdH : 0 < dH) (hdO : 0 < dO)
    (eG : G = (1 + a / k) * (dH * (a - b0) + dO * w * (1 / b0 - 1 / a))) :
    dH * (a - b0) - dO * (w / a - w / b0) - k * G / (k + a) = 0 := by
  subst eG
  field_simp
  ring

/-- If the pit depth follows √(X0² + 2·Dm·cs·vm·tt), its time derivative is Dm·cs·vm divided by the depth Xq at that time. -/
theorem deepening_rate_from_square_root_growth (Dm tt X0 cs vm Xq : ℝ) (hDm : 0 < Dm) (htt : 0 < tt) (hX0 : 0 < X0) (hcs : 0 < cs)
    (hvm : 0 < vm) (eXq : Xq = √(X0 ^ 2 + 2 * Dm * cs * vm * tt)) :
    deriv (fun tt ↦ √(X0 ^ 2 + 2 * Dm * cs * vm * tt)) tt = Dm * cs * vm / Xq := by
  subst eXq
  have hder : HasDerivAt (fun tt ↦ √(X0 ^ 2 + 2 * Dm * cs * vm * tt)) _ tt :=
    (((hasDerivAt_id' _).const_mul (2 * Dm * cs * vm)).const_add (X0 ^ 2)).sqrt (by positivity)
  rw [hder.deriv]
  ring

end AcidityAndDeepeningOfAOne
